import Mathlib

/-!
# Gradient of the azimuth about a screw dislocation

A straight screw dislocation lies parallel to the surface of a crystal plate and to the diffraction vector g of an X-ray topograph. In an infinite, elastically isotropic body the displacement u is directed along the line and equals bφ/(2π), where b is the length of the Burgers vector and φ is the azimuth about the line. The local change of the diffraction vector, −∇(g·u), therefore follows from the partial derivatives of φ, which the theorems compute.

X is the lateral coordinate measured from the line, parallel to the surface and perpendicular to the dislocation. Z is the depth measured from the line along the inward surface normal. Both are taken positive, and in this quadrant the azimuth is φ = arctan(Z/X).
-/

open Real

namespace GradientOfTheAzimuthAboutA

/-- For X > 0 and Z > 0, the derivative of the azimuth arctan(Z/X) with respect to the lateral coordinate X, at fixed depth Z, is −Z/(X² + Z²). -/
theorem azimuth_deriv_wrt_lateral_coordinate (X Z : ℝ) (hX : 0 < X) (hZ : 0 < Z) :
    deriv (fun X ↦ arctan (Z / X)) X = (-Z) / (X ^ 2 + Z ^ 2) := by
  have hder : HasDerivAt (fun X ↦ arctan (Z / X)) _ X :=
    ((hasDerivAt_const _ Z).fun_div (hasDerivAt_id' _) (by positivity)).arctan
  rw [hder.deriv]
  field_simp
  ring

/-- For X > 0 and Z > 0, the derivative of the azimuth arctan(Z/X) with respect to the depth Z, at fixed lateral coordinate X, is X/(X² + Z²). -/
theorem azimuth_deriv_wrt_depth (X Z : ℝ) (hX : 0 < X) (hZ : 0 < Z) :
    deriv (fun Z ↦ arctan (Z / X)) Z = X / (X ^ 2 + Z ^ 2) := by
  have hder : HasDerivAt (fun Z ↦ arctan (Z / X)) _ Z :=
    ((hasDerivAt_id' _).div_const X).arctan
  rw [hder.deriv]
  field_simp

end GradientOfTheAzimuthAboutA
